import Mathlib

/-!
# Occupancy of a charge trap under periodic switching

A trap near a transistor channel holds either no electron or one; its occupancy is the probability that it is filled. The transistor is switched periodically and is on for a fraction D of each period. In the on phase an empty trap captures an electron at the constant rate cr, and a filled trap stays filled. In the off phase a filled trap emits its electron at the constant rate er, and an empty trap stays empty. The time t is counted from the start of an on phase, where the occupancy is y. The number a is cr times the on time per period, and b is er times the off time per period. For very short periods the occupancy relaxes at the rate D·cr + (1 − D)·er towards the steady value D·cr / (D·cr + (1 − D)·er).
-/

open Real

namespace OccupancyOfAChargeTrapUnder

/-- In the on phase, the occupancy 1 − (1 − y)·exp(−cr·t) changes in time at the capture rate cr times the empty fraction. -/
theorem on_phase_occupancy_satisfies_capture_rate_equation (y t cr : ℝ) (hy : 0 < y) (ht : 0 < t) (hcr : 0 < cr) :
    deriv (fun t ↦ 1 - (1 - y) * exp ((-cr) * t)) t = cr * (1 - (1 - (1 - y) * exp ((-cr) * t))) := by
  have hder : HasDerivAt (fun t ↦ 1 - (1 - y) * exp ((-cr) * t)) _ t :=
    (((hasDerivAt_id' _).const_mul (-cr)).exp.const_mul (1 - y)).const_sub 1
  rw [hder.deriv]
  ring

/-- In the steady periodic waveform, the occupancy at the end of the on phase minus that at its start is (1 − exp(−a))·(1 − exp(−b)) / (1 − exp(−a − b)). -/
theorem steady_peak_minus_trough_occupancy (a b : ℝ) (ha : 0 < a) (hb : 0 < b) (hne : 1 - exp ((-a) - b) ≠ 0)
    (hne1 : exp (a + b) - 1 ≠ 0) :
    (1 - exp (-a)) / (1 - exp ((-a) - b)) - (exp a - 1) / (exp (a + b) - 1) = (1 - exp (-a)) * (1 - exp (-b)) / (1 - exp ((-a) - b)) := by
  simp only [Real.exp_add, Real.exp_sub, Real.exp_neg]
  field_simp

/-- The capture rate minus the short-period relaxation rate, multiplied by the duty cycle D, equals D·(1 − D)·(cr − er). -/
theorem on_phase_rate_excess_weighted_by_duty_cycle (cr er D : ℝ) (hcr : 0 < cr) (her : 0 < er) (hD : 0 < D) :
    D * (cr - (D * cr + (1 - D) * er)) = D * (1 - D) * (cr - er) := by
  ring

/-- The steady occupancy for very short periods differs from the duty cycle D by D·(1 − D)·(cr − er) divided by the relaxation rate. -/
theorem short_period_occupancy_minus_duty_cycle (cr er D : ℝ) (hcr : 0 < cr) (her : 0 < er) (hD : 0 < D)
    (hne : D * cr + (1 - D) * er ≠ 0) :
    D * cr / (D * cr + (1 - D) * er) - D = D * (1 - D) * (cr - er) / (D * cr + (1 - D) * er) := by
  field_simp
  ring

end OccupancyOfAChargeTrapUnder
